import Mathlib

/-!
# Smearing of a trace-gas front in a sampling tube: variance of the arrival time

A trace gas enters a straight tube as a sharp front, carried by laminar flow with a parabolic profile. The tube has length L and inner radius a, the mean flow speed is u, and D is the molecular diffusion coefficient of the trace; all four are positive. Temperature, pressure and u are uniform along the tube, and the trace neither reacts, sticks to the wall nor alters the flow.

The following results are taken as given. For L/u ≫ a²/D, the cross-section mean concentration spreads with the Taylor–Aris coefficient K = D[1 + (ua/D)²/48], the sum of the axial diffusion term D and the Taylor term u²a²/(48D). For K ≪ uL, the signal at the outlet is approximately a cumulative normal distribution in time, with mean L/u and variance σ² = 2KL/u³. The theorems concern this expression for σ².
-/

open Real

namespace SmearingOfATraceGasFront

/-- With K replaced by the Taylor term u²a²/(48D) alone, the variance in time 2KL/u³ equals a²L/(24Du). -/
theorem time_variance_without_axial_diffusion (a u D L : ℝ) (ha : 0 < a) (hu : 0 < u) (hD : 0 < D) (hL : 0 < L) :
    2 * L * (u ^ 2 * a ^ 2 / (48 * D)) / u ^ 3 = a ^ 2 * L / (24 * D * u) := by
  field_simp
  ring

/-- At fixed u, a and L, the derivative with respect to D of the variance in time σ² = 2LD[1 + (ua/D)²/48]/u³, which includes axial diffusion, is (2L/u³)[1 − (ua/D)²/48]. -/
theorem deriv_time_variance_wrt_diffusion_coefficient (a u D L : ℝ) (ha : 0 < a) (hu : 0 < u) (hD : 0 < D) (hL : 0 < L) :
    deriv (fun D ↦ 2 * L * D * (1 + (u * a / D) ^ 2 / 48) / u ^ 3) D = 2 * L / u ^ 3 * (1 - (u * a / D) ^ 2 / 48) := by
  have hder : HasDerivAt (fun D ↦ 2 * L * D * (1 + (u * a / D) ^ 2 / 48) / u ^ 3) _ D :=
    (((hasDerivAt_id' _).const_mul (2 * L)).fun_mul (((((hasDerivAt_const _ (u * a)).fun_div (hasDerivAt_id' _) (by positivity)).fun_pow 2).div_const 48).const_add 1)).div_const (u ^ 3)
  rw [hder.deriv]
  grind

end SmearingOfATraceGasFront
